import Mathlib

/-!
# Trust-region orbital step and a two-site DFT+U model of FeO

A trust-region step minimises the quadratic energy model m(s) = b·s + ½s·Hs over orbital rotation angles s in a ball. In two dimensions, b=(b1,b2) is the energy gradient, H the symmetric Hessian with entries a11, a12, a22, and lam the constraint's multiplier. The step z=(z1,z2) satisfies (H+lam)z=−b, y=(y1,y2) is arbitrary, my=m(y) and mz=m(z). For a nonzero vector w=(w1,w2), qq=2(w·z)/|w|². In the secular equation, Lv is the multiplier, hk a Hessian eigenvalue and gk the gradient component along its eigenvector.

A model of FeO has two sites, A and B, and one electron per spin. Its energy Es comprises hopping with matrix element −ts, a DFT+U term (Us/2)n(1−n) for each spin occupation n of each site, and a charging energy (Ks/2)(nu+nd−1)² per site, where nu and nd are that site's spin-up and spin-down occupations. The occupied orbitals are cos(π/4−x)|A⟩+sin(π/4−x)|B⟩, with x=xu for spin up and x=xd for spin down.
-/

open Real

namespace TrustRegionOrbitalStepAndA

/-- In two dimensions, if (H + lam)z = −b, then for every y the model energies satisfy m(y) − m(z) = ½(y − z)·(H + lam)(y − z) + ½ lam (|z|² − |y|²). -/
theorem model_energy_difference_from_stationary_step (a11 a12 a22 z1 z2 y1 y2 lam b1 b2 my mz : ℝ) (eb1 : b1 = -((a11 + lam) * z1 + a12 * z2))
    (eb2 : b2 = -(a12 * z1 + (a22 + lam) * z2))
    (emy : my = b1 * y1 + b2 * y2 + (a11 * y1 ^ 2 + 2 * a12 * y1 * y2 + a22 * y2 ^ 2) / 2)
    (emz : mz = (-((a11 + lam) * z1 + a12 * z2)) * z1 + (-(a12 * z1 + (a22 + lam) * z2)) * z2 + (a11 * z1 ^ 2 + 2 * a12 * z1 * z2 + a22 * z2 ^ 2) / 2) :
    my - mz = ((a11 + lam) * (y1 - z1) ^ 2 + 2 * a12 * (y1 - z1) * (y2 - z2) + (a22 + lam) * (y2 - z2) ^ 2) / 2 + lam * (z1 ^ 2 + z2 ^ 2 - y1 ^ 2 - y2 ^ 2) / 2 := by
  subst emz emy eb2 eb1
  ring

/-- In two dimensions, reflecting z in the line perpendicular to a nonzero vector w gives the vector z − qq w, which has the same squared length as z. -/
theorem reflection_preserves_squared_step_length (z1 z2 w1 w2 qq : ℝ) (hne : w1 ^ 2 + w2 ^ 2 ≠ 0)
    (eqq : qq = 2 * (w1 * z1 + w2 * z2) / (w1 ^ 2 + w2 ^ 2)) :
    (z1 - qq * w1) ^ 2 + (z2 - qq * w2) ^ 2 = z1 ^ 2 + z2 ^ 2 := by
  subst eqq
  field_simp
  ring

/-- For positive Lv, hk and gk, the term gk²/(hk + Lv)² of the squared step length has the derivative −2gk²/(hk + Lv)³ with respect to the multiplier Lv. -/
theorem secular_term_derivative_in_multiplier (Lv hk gk : ℝ) (hLv : 0 < Lv) (hhk : 0 < hk) (hgk : 0 < gk) :
    deriv (fun Lv ↦ gk ^ 2 / (hk + Lv) ^ 2) Lv = (-2) * gk ^ 2 / (hk + Lv) ^ 3 := by
  have hder : HasDerivAt (fun Lv ↦ gk ^ 2 / (hk + Lv) ^ 2) _ Lv :=
    (hasDerivAt_const _ (gk ^ 2)).fun_div (((hasDerivAt_id' _).const_add hk).fun_pow 2) (by positivity)
  rw [hder.deriv]
  field_simp
  ring

/-- In two dimensions, if (H + lam)z = −b, the model energy change of the step z is m(z) = −½ z·(H + lam)z − ½ lam |z|². -/
theorem model_energy_at_stationary_step (a11 a12 a22 z1 z2 lam mz : ℝ)
    (emz : mz = (-((a11 + lam) * z1 + a12 * z2)) * z1 + (-(a12 * z1 + (a22 + lam) * z2)) * z2 + (a11 * z1 ^ 2 + 2 * a12 * z1 * z2 + a22 * z2 ^ 2) / 2) :
    mz = (-((a11 + lam) * z1 ^ 2 + 2 * a12 * z1 * z2 + (a22 + lam) * z2 ^ 2)) / 2 - lam * (z1 ^ 2 + z2 ^ 2) / 2 := by
  subst emz
  ring

/-- For positive ts, Us and Ks, the two-site energy equals (Us/4)[(cos 2xu − 2ts/Us)² + (cos 2xd − 2ts/Us)²] + (Ks/4)(sin 2xu + sin 2xd)² − 2ts²/Us. -/
theorem two_site_energy_as_squares_plus_constant (xu xd ts Us Ks Es : ℝ) (hts : 0 < ts) (hUs : 0 < Us) (hKs : 0 < Ks)
    (eEs : Es = (-ts) * (cos (2 * xu) + cos (2 * xd)) + Us / 4 * ((cos (2 * xu)) ^ 2 + (cos (2 * xd)) ^ 2) + Ks / 4 * (sin (2 * xu) + sin (2 * xd)) ^ 2) :
    Es = Us / 4 * ((cos (2 * xu) - 2 * ts / Us) ^ 2 + (cos (2 * xd) - 2 * ts / Us) ^ 2) + Ks / 4 * (sin (2 * xu) + sin (2 * xd)) ^ 2 - 2 * ts ^ 2 / Us := by
  subst eEs
  field_simp
  ring

/-- For positive Us, Ks, nu and nd, the sum of a site's spin-up DFT+U term and its charging energy has the derivative Us(½ − nu) + Ks(nu + nd − 1) with respect to nu at fixed nd. This is the site's diagonal Kohn–Sham element for spin up. -/
theorem site_interaction_derivative_in_spin_up_occupation (Us Ks nu nd : ℝ) (hUs : 0 < Us) (hKs : 0 < Ks) (hnu : 0 < nu) (hnd : 0 < nd) :
    deriv (fun nu ↦ Us / 2 * nu * (1 - nu) + Ks / 2 * (nu + nd - 1) ^ 2) nu = Us * (1 / 2 - nu) + Ks * (nu + nd - 1) := by
  have hder : HasDerivAt (fun nu ↦ Us / 2 * nu * (1 - nu) + Ks / 2 * (nu + nd - 1) ^ 2) _ nu :=
    (((hasDerivAt_id' _).const_mul (Us / 2)).fun_mul ((hasDerivAt_id' _).const_sub 1)).fun_add (((((hasDerivAt_id' _).add_const nd).sub_const 1).fun_pow 2).const_mul (Ks / 2))
  rw [hder.deriv]
  ring

end TrustRegionOrbitalStepAndA
